import Mathlib

/-!
# Narrow-gap conductivity laws for arrays of spheres and cylinders in grease

Perfectly conducting spheres of radius b form a simple cubic lattice in a grease of constant conductivity kₘ. Heat flows steadily along a cube axis by Fourier's law, with no interface resistance. When the gap g between neighbouring surfaces is much smaller than b, the effective conductivity is taken to be kk = AA·(ln(b/g) + cc). Here AA = (π/2)·kₘ is the prefactor, and cc is a dimensionless additive constant fixed by the lattice geometry. Inverting this law gives the gap inferred from a measured kk as b·exp(cc − kk/AA).

Under the same premises, a square array of parallel cylinders, with heat flowing across them along a lattice axis, has effective conductivity π·kₘ·√(b/g) plus a constant. There b is the cylinder radius and g is again the gap. The theorems compute derivatives of the inferred sphere gap and of the cylinder factor √(b/g).
-/

open Real

namespace NarrowGapConductivityLawsForArrays

/-- For positive b, kk and AA, the derivative of the inferred gap b·exp(cc − kk/AA) with respect to the prefactor AA, at fixed b, kk and cc, multiplied by AA and divided by that gap, equals kk/AA. -/
theorem relative_sensitivity_of_inferred_sphere_gap_to_prefactor (b kk AA cc : ℝ) (hb : 0 < b) (hkk : 0 < kk) (hAA : 0 < AA) :
    AA * deriv (fun AA ↦ b * exp (cc - kk / AA)) AA / (b * exp (cc - kk / AA)) = kk / AA := by
  have hder : HasDerivAt (fun AA ↦ b * exp (cc - kk / AA)) _ AA :=
    (((hasDerivAt_const _ kk).fun_div (hasDerivAt_id' _) (by positivity)).const_sub cc).exp.const_mul b
  rw [hder.deriv]
  field_simp
  ring

/-- For positive gap g and fixed positive cylinder radius b, the derivative of the factor √(b/g) with respect to g is −(√(b/g))³/(2b). -/
theorem derivative_of_cylinder_factor_with_respect_to_gap (g b : ℝ) (hg : 0 < g) (hb : 0 < b) :
    deriv (fun g ↦ √(b / g)) g = (-(√(b / g)) ^ 3) / (2 * b) := by
  have hder : HasDerivAt (fun g ↦ √(b / g)) _ g :=
    ((hasDerivAt_const _ b).fun_div (hasDerivAt_id' _) (by positivity)).sqrt (by positivity)
  rw [hder.deriv]
  grind

end NarrowGapConductivityLawsForArrays
